import Mathlib

/-!
# Kane polynomial and the light-hole weight at the band edge

In a zincblende crystal with wave vector k along z, the Kane model gives the conduction, light-hole and split-off energies as roots of F(x) = x(x − g)(x + d) − p²(x + 2d/3). Here x is the energy measured from the Γ₈ valence-band edge, minus the free-electron term ħ²k²/2m₀; g is the band gap, d the spin-orbit splitting, and p = Pk, with P = (ħ/m₀)|⟨S|p_z|Z⟩| the coupling constant between the s-like state S and the p-like state Z. dF3 is the expression 3x² + 2(d − g)x − gd − p² for the derivative of F with respect to x. The weight of the spin-down p-like state −(X + iY)/√2 in a band is N/dF3, taken at that band's root, where N = (x − g)(x + d/3) − p².
-/

open Real

namespace KanePolynomialAndTheLightHole

/-- The derivative of the Kane polynomial F with respect to the energy x, at fixed p, is 3x² + 2(d − g)x − gd − p². It is stated for positive x, g, d and p. -/
theorem deriv_kane_polynomial (x g d p dF3 : ℝ) (hx : 0 < x) (hg : 0 < g) (hd : 0 < d) (hp : 0 < p)
    (edF3 : dF3 = 3 * x ^ 2 + 2 * (d - g) * x - g * d - p ^ 2) :
    deriv (fun x ↦ x * (x - g) * (x + d) - p ^ 2 * (x + 2 * d / 3)) x = dF3 := by
  subst edF3
  have hder : HasDerivAt (fun x ↦ x * (x - g) * (x + d) - p ^ 2 * (x + 2 * d / 3)) _ x :=
    (((hasDerivAt_id' _).fun_mul ((hasDerivAt_id' _).sub_const g)).fun_mul ((hasDerivAt_id' _).add_const d)).fun_sub (((hasDerivAt_id' _).add_const (2 * d / 3)).const_mul (p ^ 2))
  rw [hder.deriv]
  ring

/-- At x = 0 and p = 0, the light-hole band edge, the weight formula N/dF3 gives 1/3 for any positive gap and spin-orbit splitting. -/
theorem light_hole_weight_at_band_edge (g d : ℝ) (hg : 0 < g) (hd : 0 < d)
    (hne : 3 * 0 ^ 2 + 2 * (d - g) * 0 - g * d - 0 ^ 2 ≠ 0) :
    ((0 - g) * (0 + d / 3) - 0 ^ 2) / (3 * 0 ^ 2 + 2 * (d - g) * 0 - g * d - 0 ^ 2) = 1 / 3 := by
  field_simp
  ring

end KanePolynomialAndTheLightHole
